import Mathlib

/-!
# Shot noise with returning electrons in a flash memory cell

In a flash memory cell below threshold, electrons cross a barrier between source and drain in both directions. The crossings are independent and Poisson-distributed, both contacts have the same temperature, and the transmission at each energy is the same both ways.

The ratio of the mean reverse count to the mean forward count is r. The Fano factor, the variance of the net count divided by its mean, is then (1 + r)/(1 − r).

For the currents, q1 is the elementary charge, k1 the thermal energy (Boltzmann constant times temperature), W the drain-source voltage and J the magnitude of the forward current, held fixed as W varies. The return ratio is exp(−q1·W/k1), and the net current is Inet = J·(1 − exp(−q1·W/k1)). The one-sided current-noise density is 2·q1 times the sum of the forward and reverse current magnitudes.
-/

open Real

namespace ShotNoiseWithReturningElectronsIn

/-- The excess of the Fano factor over one is twice the return ratio r plus the remainder 2r²/(1 − r). -/
theorem fano_excess_eq_leading_term_add_remainder (r : ℝ) (hr : 0 < r) (hne : 1 - r ≠ 0) :
    (1 + r) / (1 - r) - 1 = 2 * r + 2 * r ^ 2 / (1 - r) := by
  field_simp
  ring

/-- The current-noise density equals the full shot noise of the net current plus the thermal noise of the differential output conductance, which is the derivative of the net current with respect to the drain-source voltage. -/
theorem current_noise_eq_shot_noise_add_thermal_noise (J q1 k1 W Inet : ℝ) (hJ : 0 < J) (hq1 : 0 < q1) (hk1 : 0 < k1) (hW : 0 < W)
    (eInet : Inet = J * (1 - exp ((-q1) * W / k1))) :
    2 * q1 * J * (1 + exp ((-q1) * W / k1)) = 2 * q1 * Inet + 4 * k1 * deriv (fun W ↦ J * (1 - exp ((-q1) * W / k1))) W := by
  subst eInet
  have hder : HasDerivAt (fun W ↦ J * (1 - exp ((-q1) * W / k1))) _ W :=
    ((((hasDerivAt_id' _).const_mul (-q1)).div_const k1).exp.const_sub 1).const_mul J
  rw [hder.deriv]
  field_simp
  ring

end ShotNoiseWithReturningElectronsIn
